import Mathlib

/-!
# End-point trace of a resist strip: radial rate profile and loading

A uniform resist film is stripped from a round wafer of radius Rw at the rate R₀(1−p·u). Here u = r²/Rw² is the area fraction inside radius r, and p (0<p<1) is the edge's fractional rate deficit. The centre clears at t₀, the edge at t₂ = t₀/(1−p). The mean rate R₀(1−p/2) defines tₘ = t₀/(1−p/2). The signal is proportional to the volume removed per unit time. Normalised to its plateau, it falls between t₀ and t₂ (the tail) as s(t) = [(t₀/t)²−(1−p)²]/[1−(1−p)²].

With loading, all rates are multiplied by m = (1+k)/(1+k·v), and the normalised signal is σ = m·v. Here v is the rate-weighted covered share of the wafer, and k is the ratio of reactant consumption by the resist to wafer-independent loss at v = 1. An effective time θ obeys dθ/dt = m, θ(0) = 0, so v = s(θ).
-/

open Real

namespace EndPointTraceOfAResist

/-- At fixed t₀, the last clearing time without loading, t₂ = t₀/(1−p), has the logarithmic sensitivity ∂ln t₂/∂ln p = p/(1−p). -/
theorem log_sensitivity_of_last_clearing_time (p : ℝ) (hp : 0 < p) (hne : 1 - p ≠ 0) :
    p * deriv (fun p ↦ log (1 / (1 - p))) p = p / (1 - p) := by
  have hder : HasDerivAt (fun p ↦ log (1 / (1 - p))) _ p :=
    ((hasDerivAt_const _ 1).fun_div ((hasDerivAt_id' _).const_sub 1) hne).log (by positivity)
  rw [hder.deriv]
  field_simp
  ring

/-- At fixed t₀, the tail width without loading, W = t₂ − t₀ = t₀·p/(1−p), has the logarithmic sensitivity ∂ln W/∂ln p = 1/(1−p). -/
theorem log_sensitivity_of_tail_width (p : ℝ) (hp : 0 < p) (hne : 1 - p ≠ 0) :
    p * deriv (fun p ↦ log (p / (1 - p))) p = 1 / (1 - p) := by
  have hder : HasDerivAt (fun p ↦ log (p / (1 - p))) _ p :=
    ((hasDerivAt_id' _).fun_div ((hasDerivAt_id' _).const_sub 1) hne).log (by positivity)
  rw [hder.deriv]
  field_simp
  ring

/-- The local rate divided by the mean rate equals 1 + ε(1−2u), with ε = p/(2−p). -/
theorem rate_profile_relative_to_mean_rate (p u : ℝ) (hp : 0 < p) (hu : 0 < u) (hne : 1 - p / 2 ≠ 0) (hne1 : 2 - p ≠ 0) :
    (1 - p * u) / (1 - p / 2) = 1 + p / (2 - p) * (1 - 2 * u) := by
  field_simp
  ring

/-- The derivative dσ/dv of the loaded signal, times the rate multiplier m, equals (1+k)²/(1+k·v)³. -/
theorem loaded_signal_slope_factor (v k : ℝ) (hv : 0 < v) (hk : 0 < k) :
    deriv (fun v ↦ (1 + k) * v / (1 + k * v)) v * (1 + k) / (1 + k * v) = (1 + k) ^ 2 / (1 + k * v) ^ 3 := by
  have hder : HasDerivAt (fun v ↦ (1 + k) * v / (1 + k * v)) _ v :=
    ((hasDerivAt_id' _).const_mul (1 + k)).fun_div (((hasDerivAt_id' _).const_mul k).const_add 1) (by positivity)
  rw [hder.deriv]
  field_simp
  ring

/-- When the rate-weighted covered share is v = 1/(2+k), the loaded signal σ equals 1/2. -/
theorem loaded_signal_is_half_at_share_one_over_two_plus_k (k : ℝ) (hk : 0 < k) :
    (1 + k) * (1 / (2 + k)) / (1 + k * (1 / (2 + k))) = 1 / 2 := by
  field_simp
  ring

/-- In units of t₀, the expression for the clock time under loading, t₀ + [θ − t₀ + k·J(θ)]/(1+k) with J(θ) = (θ−t₀)[t₀/θ − (1−p)²]/[1 − (1−p)²], equals the weighted mean (t₂ + k·tₘ)/(1+k) at the end of the tail, θ = t₂. -/
theorem loaded_end_time_is_weighted_mean (p k : ℝ) (hp : 0 < p) (hk : 0 < k) (hne : 1 - p ≠ 0) (hne1 : 1 - (1 - p) ^ 2 ≠ 0)
    (hne2 : 1 / (1 - p) ≠ 0) (hne3 : 1 - p / 2 ≠ 0) :
    1 + (1 / (1 - p) - 1 + k * (1 / (1 - p) - 1) * (1 / (1 / (1 - p)) - (1 - p) ^ 2) / (1 - (1 - p) ^ 2)) / (1 + k) = (1 / (1 - p) + k / (1 - p / 2)) / (1 + k) := by
  grind

end EndPointTraceOfAResist
